import Mathlib

/-!
# CO oxidation on a CO-saturated metal: activation energy and reaction orders

CO and O₂ at partial pressures p and q react to CO₂ on a metal surface saturated with CO. O₂ adsorbs irreversibly on one vacant site, and both its atoms end in CO₂. The rate constants are ka for CO adsorption, ko for O₂ adsorption (both per unit pressure) and kd for CO desorption. The supply ratio s5 = 2·ko·q/(ka·p) is the fraction of adsorbing CO that becomes CO₂, and r5 = kd·s5/(1 − s5) is the CO₂ turnover rate per site. For s5 ≪ 1 the rate simplifies to 2·ko·kd·q/(ka·p).

Where the temperature t varies, the sticking probabilities are constant, so ka = A1/√t and ko = B1/√t with constant A1 and B1. Desorption follows kd = n1·exp(−Ea/(g·t)), with constant prefactor n1, desorption energy Ea and gas constant g.
-/

open Real

namespace CoOxidationOnACoSaturated

/-- For the simplified rate law 2·ko·kd·q/(ka·p), the apparent activation energy at fixed pressures equals the desorption energy of CO. -/
theorem apparent_activation_energy_eq_desorption_energy (p q A1 B1 n1 Ea g t : ℝ) (hp : 0 < p) (hq : 0 < q) (hA1 : 0 < A1) (hB1 : 0 < B1)
    (hn1 : 0 < n1) (hEa : 0 < Ea) (hg : 0 < g) (ht : 0 < t) :
    g * t ^ 2 * deriv (fun t ↦ log (2 * (B1 / √t) * (n1 * exp ((-Ea) / (g * t))) * q / (A1 / √t * p))) t = Ea := by
  have hder : HasDerivAt (fun t ↦ log (2 * (B1 / √t) * (n1 * exp ((-Ea) / (g * t))) * q / (A1 / √t * p))) _ t :=
    ((((((hasDerivAt_const _ B1).fun_div ((hasDerivAt_id' _).sqrt (by positivity)) (by positivity)).const_mul 2).fun_mul (((hasDerivAt_const _ (-Ea)).fun_div ((hasDerivAt_id' _).const_mul g) (by positivity)).exp.const_mul n1)).mul_const q).fun_div (((hasDerivAt_const _ A1).fun_div ((hasDerivAt_id' _).sqrt (by positivity)) (by positivity)).mul_const p) (by positivity)).log (by positivity)
  rw [hder.deriv]
  field_simp
  ring

/-- The van 't Hoff expression g·t²·d ln(ka/kd)/dt, which gives the adsorption enthalpy of CO, equals −Ea − g·t/2. -/
theorem adsorption_enthalpy_from_equilibrium_constant (A1 n1 Ea g t : ℝ) (hA1 : 0 < A1) (hn1 : 0 < n1) (hEa : 0 < Ea) (hg : 0 < g) (ht : 0 < t) :
    g * t ^ 2 * deriv (fun t ↦ log (A1 / √t / (n1 * exp ((-Ea) / (g * t))))) t = (-Ea) - g * t / 2 := by
  have hder : HasDerivAt (fun t ↦ log (A1 / √t / (n1 * exp ((-Ea) / (g * t))))) _ t :=
    (((hasDerivAt_const _ A1).fun_div ((hasDerivAt_id' _).sqrt (by positivity)) (by positivity)).fun_div (((hasDerivAt_const _ (-Ea)).fun_div ((hasDerivAt_id' _).const_mul g) (by positivity)).exp.const_mul n1) (by positivity)).log (by positivity)
  rw [hder.deriv]
  field_simp
  rw [Real.sq_sqrt (by positivity)]
  ring

/-- The reaction order of the turnover rate r5 in O₂ is 1/(1 − s5). -/
theorem oxygen_order_eq_inv_one_sub_supply_ratio (p q ka kd ko s5 r5 : ℝ) (hp : 0 < p) (hq : 0 < q) (hka : 0 < ka) (hkd : 0 < kd)
    (hko : 0 < ko) (hne : 1 - s5 ≠ 0) (hne1 : r5 ≠ 0) (hne2 : 1 - 2 * ko * q / (ka * p) ≠ 0)
    (es5 : s5 = 2 * ko * q / (ka * p)) (er5 : r5 = kd * s5 / (1 - s5)) :
    q * deriv (fun q ↦ kd * (2 * ko * q / (ka * p)) / (1 - 2 * ko * q / (ka * p))) q / r5 = 1 / (1 - s5) := by
  subst er5 es5
  have hder : HasDerivAt (fun q ↦ kd * (2 * ko * q / (ka * p)) / (1 - 2 * ko * q / (ka * p))) _ q :=
    ((((hasDerivAt_id' _).const_mul (2 * ko)).div_const (ka * p)).const_mul kd).fun_div ((((hasDerivAt_id' _).const_mul (2 * ko)).div_const (ka * p)).const_sub 1) hne2
  rw [hder.deriv]
  field_simp
  ring

/-- The reaction order of the turnover rate r5 in CO is −1/(1 − s5). -/
theorem co_order_eq_neg_inv_one_sub_supply_ratio (p q ka kd ko s5 r5 : ℝ) (hp : 0 < p) (hq : 0 < q) (hka : 0 < ka) (hkd : 0 < kd)
    (hko : 0 < ko) (hne : 1 - s5 ≠ 0) (hne1 : r5 ≠ 0) (hne2 : 1 - 2 * ko * q / (ka * p) ≠ 0)
    (es5 : s5 = 2 * ko * q / (ka * p)) (er5 : r5 = kd * s5 / (1 - s5)) :
    p * deriv (fun p ↦ kd * (2 * ko * q / (ka * p)) / (1 - 2 * ko * q / (ka * p))) p / r5 = (-1) / (1 - s5) := by
  subst er5 es5
  have hder : HasDerivAt (fun p ↦ kd * (2 * ko * q / (ka * p)) / (1 - 2 * ko * q / (ka * p))) _ p :=
    (((hasDerivAt_const _ (2 * ko * q)).fun_div ((hasDerivAt_id' _).const_mul ka) (by positivity)).const_mul kd).fun_div (((hasDerivAt_const _ (2 * ko * q)).fun_div ((hasDerivAt_id' _).const_mul ka) (by positivity)).const_sub 1) hne2
  rw [hder.deriv]
  field_simp
  ring

end CoOxidationOnACoSaturated
